import Mathlib

/-!
# Smoothing of a rippled silicon oxidation front

A silicon dioxide layer of mean thickness X lies between a planar outer surface and a silicon interface with a small ripple of wavenumber q. Oxidant diffuses quasi-steadily through the oxide with diffusivity D and is consumed at the interface by an irreversible first-order reaction with rate constant k. Stress effects are neglected, and k does not depend on the interface's orientation or curvature. The oxidant concentration in the oxide at the outer surface is fixed at Cs, and Nox is the number of oxidant molecules consumed per unit volume of silicon. V0 is the speed at which a planar interface recedes into the silicon at oxide thickness X. To first order in the ripple amplitude a, sig is its decay rate, da/dt = −sig·a. The variable u stands for the dimensionless thickness qX.
-/

open Real

namespace SmoothingOfARippledSiliconOxidation

/-- The decay rate of the ripple, V0·(k/D) / (1 + k/(D·q)·tanh(qX)), equals the recession speed V0 divided by the sum of the reaction length D/k and the diffusion length tanh(qX)/q. -/
theorem smoothing_rate_eq_speed_div_length (q X D k Cs Nox V0 sig : ℝ) (hq : 0 < q) (hX : 0 < X) (hD : 0 < D) (hk : 0 < k)
    (hCs : 0 < Cs) (hNox : 0 < Nox) (eV0 : V0 = k * Cs / (Nox * (1 + k * X / D)))
    (esig : sig = V0 * k / D / (1 + k / (D * q) * tanh (q * X))) :
    sig = V0 / (D / k + tanh (q * X) / q) := by
  subst esig eV0
  field_simp

/-- The planar recession speed divided by the sum of the reaction length D/k and the oxide thickness X equals minus the derivative of that speed with respect to X, with k, D, Cs and Nox held fixed. -/
theorem speed_div_length_eq_neg_deriv_planar_speed (X D k Cs Nox V0 : ℝ) (hX : 0 < X) (hD : 0 < D) (hk : 0 < k) (hCs : 0 < Cs)
    (hNox : 0 < Nox) (eV0 : V0 = k * Cs / (Nox * (1 + k * X / D))) :
    V0 / (D / k + X) = -deriv (fun X ↦ k * Cs / (Nox * (1 + k * X / D))) X := by
  subst eV0
  have hder : HasDerivAt (fun X ↦ k * Cs / (Nox * (1 + k * X / D))) _ X :=
    (hasDerivAt_const _ (k * Cs)).fun_div (((((hasDerivAt_id' _).const_mul k).div_const D).const_add 1).const_mul Nox) (by positivity)
  rw [hder.deriv]
  field_simp
  ring

/-- For positive dimensionless thickness u, the derivative of ln(sinh u) with respect to u is 1/tanh u. -/
theorem deriv_log_sinh_eq_one_div_tanh (u : ℝ) (hu : 0 < u) :
    deriv (fun u ↦ log (sinh u)) u = 1 / tanh u := by
  have hder : HasDerivAt (fun u ↦ log (sinh u)) _ u :=
    (hasDerivAt_id' _).sinh.log (by positivity)
  rw [hder.deriv]
  rw [Real.tanh_eq_sinh_div_cosh]
  field_simp

end SmoothingOfARippledSiliconOxidation
